import Mathlib

/-!
# Drift velocity in a superlattice miniband

An electron in a single superlattice miniband with nearest-neighbour coupling moves semiclassically along the axis in a uniform electric field of magnitude F. Its energy along the axis is W/2 · (1 − cos(ks·dd)), where W is the full miniband width, dd the superlattice period and ks the wavevector along the axis; hb is the reduced Planck constant ħ.

Scattering has one constant relaxation time τ, and the distribution is steady and homogeneous. The phase u is wavevector times period, and b = eFτ·dd/ħ, with e the elementary charge. Distributions over u are given relative to the uniform one, and the equilibrium distribution is taken as 1 + c·cos u, with c the amplitude of its first harmonic. The drift velocity depends on the field through the factor b/(1 + b²). The ratio x is F divided by the field ħ/(eτ·dd) of peak drift velocity.
-/

open Real

namespace DriftVelocityInASuperlatticeMiniband

/-- The derivative of the miniband energy with respect to the wavevector, divided by ħ, is the electron velocity W·dd/(2ħ) · sin(ks·dd). -/
theorem miniband_velocity_from_energy (W dd hb ks : ℝ) (hW : 0 < W) (hdd : 0 < dd) (hhb : 0 < hb) (hks : 0 < ks) :
    deriv (fun ks ↦ W / 2 * (1 - cos (ks * dd))) ks / hb = W * dd / (2 * hb) * sin (ks * dd) := by
  have hder : HasDerivAt (fun ks ↦ W / 2 * (1 - cos (ks * dd))) _ ks :=
    (((hasDerivAt_id' _).mul_const dd).cos.const_sub 1).const_mul (W / 2)
  rw [hder.deriv]
  ring

/-- The distribution g(u) = 1 + c·(cos u + b·sin u)/(1 + b²) satisfies the steady relaxation-time equation b·dg/du + g = 1 + c·cos u. -/
theorem first_harmonic_distribution_solves_relaxation_equation (b c u : ℝ) (hb : 0 < b) (hc : 0 < c) :
    b * deriv (fun u ↦ 1 + c * (cos u + b * sin u) / (1 + b ^ 2)) u + 1 + c * (cos u + b * sin u) / (1 + b ^ 2) = 1 + c * cos u := by
  have hder : HasDerivAt (fun u ↦ 1 + c * (cos u + b * sin u) / (1 + b ^ 2)) _ u :=
    ((((hasDerivAt_id' _).cos.fun_add ((hasDerivAt_id' _).sin.const_mul b)).const_mul c).div_const (1 + b ^ 2)).const_add 1
  rw [hder.deriv]
  field_simp
  ring

/-- The derivative of the drift velocity's field factor b/(1 + b²) with respect to b is (1 − b²)/(1 + b²)². -/
theorem deriv_drift_velocity_field_factor (b : ℝ) (hb : 0 < b) :
    deriv (fun b ↦ b / (1 + b ^ 2)) b = (1 - b ^ 2) / (1 + b ^ 2) ^ 2 := by
  have hder : HasDerivAt (fun b ↦ b / (1 + b ^ 2)) _ b :=
    (hasDerivAt_id' _).fun_div (((hasDerivAt_id' _).fun_pow 2).const_add 1) (by positivity)
  rw [hder.deriv]
  ring

/-- The field factor x/(1 + x²) has the same value when the ratio x of the field to the peak field is replaced by 1/x. -/
theorem field_factor_invariant_under_inversion (x : ℝ) (hx : 0 < x) :
    1 / x / (1 + (1 / x) ^ 2) = x / (1 + x ^ 2) := by
  field_simp
  ring

end DriftVelocityInASuperlatticeMiniband
